import Mathlib

/-!
# Hops on a wire and the walk dimension in percolation

Carriers hop between neighbouring conducting grains. On a straight wire of grains, a carrier hops either way with equal probability, starts k sites from the centre and stops M sites from it on either side.

In a d-dimensional lattice with a randomly placed conducting fraction p just above the threshold p_c, the infinite cluster holds a fraction of all sites that scales as (p − p_c)^b. The correlation length scales as (p − p_c)^(−v), and the conductivity as (p − p_c)^(v(d − 2 + z)). Up to the correlation length, the resistance across a region of size R scales as R^z, and the time a carrier on the cluster needs to travel a distance R scales as R to the power of the walk dimension. The Einstein relation for carriers on this cluster gives the walk dimension.
-/

open Real

namespace HopsOnAWireAndThe

/-- The mean hop number M² − k² on the wire equals one plus the average of its values for starts at the two neighbouring sites. -/
theorem wire_hop_count_satisfies_hop_equation (k M : ℝ) (hk : 0 < k) (hM : 0 < M) :
    M ^ 2 - k ^ 2 = 1 + (M ^ 2 - (k + 1) ^ 2 + (M ^ 2 - (k - 1) ^ 2)) / 2 := by
  ring

/-- The walk dimension, written as 2 plus the difference between the conductivity exponent v(d − 2 + z) and b, divided by v, equals the cluster's fractal dimension d − b/v plus the resistance exponent z. -/
theorem walk_dimension_eq_fractal_dimension_add_resistance_exponent (b v d z : ℝ) (hb : 0 < b) (hv : 0 < v) (hd : 0 < d) (hz : 0 < z) :
    2 + (v * (d - 2 + z) - b) / v = d - b / v + z := by
  field_simp
  ring

end HopsOnAWireAndThe
